import Mathlib

/-!
# Growth velocity of a curved metal tip in electrodeposition

A metal tip, a spherical cap of radius r, grows at a fixed cathodic overpotential η > 0. Cations reach it by steady radial diffusion, with inert salt in excess, and its surface stays at local equilibrium. The cation's activity coefficient is uniform, the interfacial energy is constant, and Vs·cs ≪ 1.

Om is the solid angle the cap subtends at its centre, Vs the molar volume of the metal, Ds the cation's diffusion coefficient, cs its concentration far from the tip, and gs the interfacial energy per area. Ks = RT is the gas constant times temperature, and As = zFη, with z the cation's charge number and F the Faraday constant.

The tip velocity is Vs·Ds·cs/r·(1 − exp(−u)), where u = (As − 2·gs·Vs/r)/Ks. The factor lam multiplies u, and vlin is the velocity linearised in u, used for As ≪ Ks.
-/

open Real

namespace GrowthVelocityOfACurvedMetal

/-- When the radius of a cap grows at fixed solid angle, its area changes by 2/r per unit change of the volume between the cap and its centre. -/
theorem cap_area_change_per_volume_change (r Om : ℝ) (hr : 0 < r) (hOm : 0 < Om) (hne : deriv (fun r ↦ Om * r ^ 3 / 3) r ≠ 0) :
    deriv (fun r ↦ Om * r ^ 2) r / deriv (fun r ↦ Om * r ^ 3 / 3) r = 2 / r := by
  have hder1 : HasDerivAt (fun r ↦ Om * r ^ 2) _ r :=
    ((hasDerivAt_id' _).fun_pow 2).const_mul Om
  have hder2 : HasDerivAt (fun r ↦ Om * r ^ 3 / 3) _ r :=
    (((hasDerivAt_id' _).fun_pow 3).const_mul Om).div_const 3
  rw [hder1.deriv, hder2.deriv]
  field_simp
  ring

/-- With u multiplied by lam in the exponential velocity law, the derivative of the velocity with respect to lam at lam = 0 is the linearised velocity vlin. -/
theorem linear_velocity_is_first_order_coefficient (r Ds Vs cs Ks As gs vlin : ℝ) (hr : 0 < r) (hDs : 0 < Ds) (hVs : 0 < Vs) (hcs : 0 < cs)
    (hKs : 0 < Ks) (hAs : 0 < As) (hgs : 0 < gs)
    (evlin : vlin = Vs * Ds * cs / (r * Ks) * (As - 2 * gs * Vs / r)) :
    deriv (fun lam ↦ Vs * Ds * cs / r * (1 - exp ((-lam) * (As - 2 * gs * Vs / r) / Ks))) 0 = vlin := by
  subst evlin
  have hder : HasDerivAt (fun lam ↦ Vs * Ds * cs / r * (1 - exp ((-lam) * (As - 2 * gs * Vs / r) / Ks))) _ 0 :=
    ((((hasDerivAt_id' _).fun_neg.mul_const (As - 2 * gs * Vs / r)).div_const Ks).exp.const_sub 1).const_mul (Vs * Ds * cs / r)
  rw [hder.deriv]
  simp
  ring

/-- At the threshold radius 2·gs·Vs/As, the linearised tip velocity is zero. -/
theorem linear_velocity_zero_at_threshold_radius (Ds Vs cs Ks As gs : ℝ) (hDs : 0 < Ds) (hVs : 0 < Vs) (hcs : 0 < cs) (hKs : 0 < Ks)
    (hAs : 0 < As) (hgs : 0 < gs) :
    Vs * Ds * cs / (2 * gs * Vs / As * Ks) * (As - 2 * gs * Vs / (2 * gs * Vs / As)) = 0 := by
  field_simp
  ring

/-- At the radius 4·gs·Vs/As, twice the threshold radius, the derivative of the linearised tip velocity with respect to the radius is zero. -/
theorem linear_velocity_stationary_at_twice_threshold_radius (Ds Vs cs Ks As gs : ℝ) (hDs : 0 < Ds) (hVs : 0 < Vs) (hcs : 0 < cs) (hKs : 0 < Ks)
    (hAs : 0 < As) (hgs : 0 < gs) :
    deriv (fun r ↦ Vs * Ds * cs / (r * Ks) * (As - 2 * gs * Vs / r)) (4 * gs * Vs / As) = 0 := by
  have hder : HasDerivAt (fun r ↦ Vs * Ds * cs / (r * Ks) * (As - 2 * gs * Vs / r)) _ (4 * gs * Vs / As) :=
    ((hasDerivAt_const _ (Vs * Ds * cs)).fun_div ((hasDerivAt_id' _).mul_const Ks) (by positivity)).fun_mul (((hasDerivAt_const _ (2 * gs * Vs)).fun_div (hasDerivAt_id' _) (by positivity)).const_sub As)
  rw [hder.deriv]
  field_simp
  ring

/-- At the radius 4·gs·Vs/As, the linearised tip velocity is Ds·cs·As²/(8·gs·Ks), which does not contain the molar volume. -/
theorem linear_velocity_at_twice_threshold_radius (Ds Vs cs Ks As gs : ℝ) (hDs : 0 < Ds) (hVs : 0 < Vs) (hcs : 0 < cs) (hKs : 0 < Ks)
    (hAs : 0 < As) (hgs : 0 < gs) :
    Vs * Ds * cs / (4 * gs * Vs / As * Ks) * (As - 2 * gs * Vs / (4 * gs * Vs / As)) = Ds * cs * As ^ 2 / (8 * gs * Ks) := by
  field_simp
  ring

/-- At four times the threshold radius, the linearised tip velocity is 3·Ds·cs·As²/(32·gs·Ks). -/
theorem linear_velocity_at_four_times_threshold_radius (Ds Vs cs Ks As gs : ℝ) (hDs : 0 < Ds) (hVs : 0 < Vs) (hcs : 0 < cs) (hKs : 0 < Ks)
    (hAs : 0 < As) (hgs : 0 < gs) :
    Vs * Ds * cs / (8 * gs * Vs / As * Ks) * (As - 2 * gs * Vs / (8 * gs * Vs / As)) = 3 * Ds * cs * As ^ 2 / (32 * gs * Ks) := by
  field_simp
  ring

/-- At four thirds of the threshold radius, the linearised tip velocity is 3·Ds·cs·As²/(32·gs·Ks). -/
theorem linear_velocity_at_four_thirds_threshold_radius (Ds Vs cs Ks As gs : ℝ) (hDs : 0 < Ds) (hVs : 0 < Vs) (hcs : 0 < cs) (hKs : 0 < Ks)
    (hAs : 0 < As) (hgs : 0 < gs) :
    Vs * Ds * cs / (8 * gs * Vs / (3 * As) * Ks) * (As - 2 * gs * Vs / (8 * gs * Vs / (3 * As))) = 3 * Ds * cs * As ^ 2 / (32 * gs * Ks) := by
  field_simp
  ring

end GrowthVelocityOfACurvedMetal
